import Mathlib

/-!
# Switching thresholds of the six-transistor CMOS Schmitt trigger

In a CMOS Schmitt trigger, series nMOS transistors M1 (grounded) and M2 pull the output down, and series pMOS transistors M4 (at the supply) and M5 pull it up. Feedback transistors M3 (nMOS) and M6 (pMOS), gated by the output, connect the respective midpoints to supply and ground. All obey the square law with gain factors k₁,…,k₆. Currents balance at the midpoints, and M1 and M4 stay on.

D is the supply voltage, a the nMOS threshold voltage, b the magnitude of the pMOS threshold voltage, r = √(k₁/k₃) and p = √(k₄/k₆). For input voltage Vᵢ and output voltage Vₒ, s = D−Vᵢ and u = D−Vₒ.

With the output high, M2 begins to conduct when r(Vᵢ−a) = D−Vᵢ. With the output low, M5 begins to conduct when p(D−b−Vᵢ) = Vᵢ. These conditions define the rising and falling thresholds.
-/

open Real

namespace SwitchingThresholdsOfTheSixTransistor

/-- For positive D, a and r, the input voltage Vᵢ = (D + ra)/(1 + r) satisfies r(Vᵢ − a) = D − Vᵢ, the condition for M2 to begin conducting. -/
theorem rising_threshold_satisfies_onset_condition (D a r : ℝ) (hD : 0 < D) (ha : 0 < a) (hr : 0 < r) :
    r * ((D + r * a) / (1 + r) - a) = D - (D + r * a) / (1 + r) := by
  field_simp
  ring

/-- For positive D, b and p, the input voltage Vᵢ = p(D − b)/(1 + p) satisfies p(D − b − Vᵢ) = Vᵢ, the condition for M5 to begin conducting. -/
theorem falling_threshold_satisfies_onset_condition (D b p : ℝ) (hD : 0 < D) (hb : 0 < b) (hp : 0 < p) :
    p * (D - b - p * (D - b) / (1 + p)) = p * (D - b) / (1 + p) := by
  field_simp
  ring

/-- For positive distances s and u of the input and output voltages below the supply, half the difference of the squares of s and s − u equals su − u²/2, an expression of the form of the square law in the triode region. -/
theorem half_difference_of_squares_eq_triode_form (s u : ℝ) (hs : 0 < s) (hu : 0 < u) :
    (s ^ 2 - (s - u) ^ 2) / 2 = s * u - u ^ 2 / 2 := by
  ring

end SwitchingThresholdsOfTheSixTransistor
